import Mathlib

/-!
# Scaling exponents of the diffusion current from a point charge below a junction

Electrons are released at one point in field-free p-type GaAs at time zero. They diffuse and recombine, and a plane junction edge absorbs every electron that reaches it. The diffusion constant and the lifetime do not depend on density, and transit through the junction takes no time.

y is the distance of the release point from the junction edge, t the time since release, Dc the diffusion constant of the electrons and T their recombination lifetime. The expression inside the logarithm, y · exp(−y²/(4·Dc·t) − t/T) / √(4π·Dc·t³), is the current through the whole junction edge divided by the released charge, both taken as positive magnitudes. This formula for the current is a premise here.
-/

open Real

namespace ScalingExponentsOfTheDiffusionCurrent

/-- The local scaling exponent of the current in the diffusion constant, at fixed release depth, time and lifetime, is −1/2 + y²/(4·Dc·t). -/
theorem current_scaling_exponent_diffusion_constant (y t Dc T : ℝ) (hy : 0 < y) (ht : 0 < t) (hDc : 0 < Dc) (hT : 0 < T) :
    Dc * deriv (fun Dc ↦ log (y * exp ((-y ^ 2) / (4 * Dc * t) - t / T) / √(4 * π * Dc * t ^ 3))) Dc = (-1) / 2 + y ^ 2 / (4 * Dc * t) := by
  have hder : HasDerivAt (fun Dc ↦ log (y * exp ((-y ^ 2) / (4 * Dc * t) - t / T) / √(4 * π * Dc * t ^ 3))) _ Dc :=
    (((((hasDerivAt_const _ (-y ^ 2)).fun_div (((hasDerivAt_id' _).const_mul 4).mul_const t) (by positivity)).sub_const (t / T)).exp.const_mul y).fun_div ((((hasDerivAt_id' _).const_mul (4 * π)).mul_const (t ^ 3)).sqrt (by positivity)) (by positivity)).log (by positivity)
  rw [hder.deriv]
  field_simp
  rw [Real.sq_sqrt (by positivity)]
  ring

/-- The local scaling exponent of the current in the recombination lifetime, at fixed release depth, time and diffusion constant, is t/T. -/
theorem current_scaling_exponent_lifetime (y t Dc T : ℝ) (hy : 0 < y) (ht : 0 < t) (hDc : 0 < Dc) (hT : 0 < T) :
    T * deriv (fun T ↦ log (y * exp ((-y ^ 2) / (4 * Dc * t) - t / T) / √(4 * π * Dc * t ^ 3))) T = t / T := by
  have hder : HasDerivAt (fun T ↦ log (y * exp ((-y ^ 2) / (4 * Dc * t) - t / T) / √(4 * π * Dc * t ^ 3))) _ T :=
    (((((hasDerivAt_const _ t).fun_div (hasDerivAt_id' _) (by positivity)).const_sub ((-y ^ 2) / (4 * Dc * t))).exp.const_mul y).div_const (√(4 * π * Dc * t ^ 3))).log (by positivity)
  rw [hder.deriv]
  field_simp
  ring

end ScalingExponentsOfTheDiffusionCurrent
